import Mathlib

/-!
# Spin-torque switching with a voltage-controlled anisotropy barrier

A perpendicular free layer is a macrospin with total moment MM, gyromagnetic ratio gam and Gilbert damping al. A constant voltage of magnitude VV drives the current VV/RR through constant resistance RR, with angle-independent spin-torque efficiency et; hb is ħ, ee the elementary charge. Applied field, field-like torque and thermal noise are absent.

The energy is E_b·(1 − u²), where u is the easy-axis component of the unit magnetization. In the first theorem EE is the barrier E_b; in the second it is the zero-voltage barrier, and E_b = EE − sg·xx·AA·VV/dd. Here xx is the voltage-control coefficient, AA the junction area, dd the tunnel-barrier thickness, and sg is +1 (polarity lowers the anisotropy) or −1 (raises it).

Small tilts grow when the spin-torque rate a = gam·hb·et·VV/(2·ee·RR·MM) exceeds al·ω, where ω = 2·gam·E_b/MM. Vsym is the threshold voltage with the barrier held fixed, kap the feedback strength.
-/

open Real

namespace SpinTorqueSwitchingWithAVoltage

/-- The anisotropy field along the easy axis, minus the derivative of the energy EE·(1 − u²) with respect to u divided by the moment MM, equals 2·EE·u/MM. This is stated for positive MM, EE and u. -/
theorem anisotropy_field_from_energy (MM EE u : ℝ) (hMM : 0 < MM) (hEE : 0 < EE) (hu : 0 < u) :
    (-deriv (fun u ↦ EE * (1 - u ^ 2)) u) / MM = 2 * EE * u / MM := by
  have hder : HasDerivAt (fun u ↦ EE * (1 - u ^ 2)) _ u :=
    (((hasDerivAt_id' _).fun_pow 2).const_sub 1).const_mul EE
  rw [hder.deriv]
  ring

/-- With the voltage-dependent barrier, the spin-torque rate minus the damping rate, a − al·ω, equals gam·hb·et/(2·ee·RR·MM) times (1 + sg·kap)·VV − Vsym. Here Vsym = c·RR·EE and kap = c·RR·xx·AA/dd, with c = 4·ee·al/(hb·et). -/
theorem spin_torque_minus_damping_linear_in_voltage (al gam MM hb ee et RR EE xx AA dd VV sg Vsym kap : ℝ) (hal : 0 < al) (hgam : 0 < gam)
    (hMM : 0 < MM) (hhb : 0 < hb) (hee : 0 < ee) (het : 0 < et) (hRR : 0 < RR) (hEE : 0 < EE)
    (hxx : 0 < xx) (hAA : 0 < AA) (hdd : 0 < dd) (hVV : 0 < VV)
    (eVsym : Vsym = 4 * ee * al / (hb * et) * RR * EE)
    (ekap : kap = 4 * ee * al / (hb * et) * RR * xx * AA / dd) :
    gam * hb * et * VV / (2 * ee * RR * MM) - al * 2 * gam / MM * (EE - sg * xx * AA * VV / dd) = gam * hb * et / (2 * ee * RR * MM) * ((1 + sg * kap) * VV - Vsym) := by
  subst ekap eVsym
  field_simp
  ring

end SpinTorqueSwitchingWithAVoltage
